import Mathlib

/-!
# Strain coupling and the order of the cubic–tetragonal transition

A uniform oxygen displacement of amplitude d turns a cubic crystal into a tetragonal one and couples to a uniform strain ep. The free energy per unit volume, measured from the unstrained cubic phase, is taken as A d²/2 + B d⁴/4 + C d⁶/6 + g ep d² + Ks ep²/2. Here A, B and C are the coefficients of the expansion in d, g is the coupling coefficient and Ks the elastic stiffness. Elastic surroundings, where present, add k ep²/2 per unit film volume.

With the strain relaxed or held at zero, the energy takes the form A x/2 + b x²/4 + C x³/6, where x = d² and b is the quartic coefficient that applies. For b < 0, q = −b. The cubic and tetragonal phases then have equal energy at A = 3q²/(16C), and the maximum between them lies at x = q/(4C).
-/

open Real

namespace StrainCouplingAndTheOrderOf

/-- At fixed displacement d, the derivative of the free energy with respect to the strain, which is the stress, vanishes at the strain −g d²/Ks. -/
theorem stress_zero_at_relaxed_strain (d Ks C A B g : ℝ) (hd : 0 < d) (hKs : 0 < Ks) (hC : 0 < C) :
    deriv (fun ep ↦ A * d ^ 2 / 2 + B * d ^ 4 / 4 + C * d ^ 6 / 6 + g * ep * d ^ 2 + Ks * ep ^ 2 / 2) ((-g) * d ^ 2 / Ks) = 0 := by
  have hder : HasDerivAt (fun ep ↦ A * d ^ 2 / 2 + B * d ^ 4 / 4 + C * d ^ 6 / 6 + g * ep * d ^ 2 + Ks * ep ^ 2 / 2) _ ((-g) * d ^ 2 / Ks) :=
    ((((hasDerivAt_id' _).const_mul g).mul_const (d ^ 2)).const_add (A * d ^ 2 / 2 + B * d ^ 4 / 4 + C * d ^ 6 / 6)).fun_add ((((hasDerivAt_id' _).fun_pow 2).const_mul Ks).div_const 2)
  rw [hder.deriv]
  grind

/-- At the strain −g d²/Ks, the free energy equals a strain-free expansion in d with the quartic coefficient B − 2g²/Ks in place of B. -/
theorem relaxed_energy_eq_strain_free_form (d Ks C A B g : ℝ) (hd : 0 < d) (hKs : 0 < Ks) (hC : 0 < C) :
    A * d ^ 2 / 2 + B * d ^ 4 / 4 + C * d ^ 6 / 6 + g * ((-g) * d ^ 2 / Ks) * d ^ 2 + Ks * ((-g) * d ^ 2 / Ks) ^ 2 / 2 = A * d ^ 2 / 2 + (B - 2 * g ^ 2 / Ks) * d ^ 4 / 4 + C * d ^ 6 / 6 := by
  field_simp
  ring

/-- With the elastic energy of the surroundings included, the energy at the strain −g d²/(Ks + k) equals a strain-free expansion in d with the quartic coefficient B − 2g²/(Ks + k). -/
theorem energy_with_elastic_surroundings_eq_strain_free_form (d Ks C k A B g : ℝ) (hd : 0 < d) (hKs : 0 < Ks) (hC : 0 < C) (hk : 0 < k) :
    A * d ^ 2 / 2 + B * d ^ 4 / 4 + C * d ^ 6 / 6 + g * ((-g) * d ^ 2 / (Ks + k)) * d ^ 2 + Ks * ((-g) * d ^ 2 / (Ks + k)) ^ 2 / 2 + k * ((-g) * d ^ 2 / (Ks + k)) ^ 2 / 2 = A * d ^ 2 / 2 + (B - 2 * g ^ 2 / (Ks + k)) * d ^ 4 / 4 + C * d ^ 6 / 6 := by
  field_simp
  ring

/-- The energy as a function of the squared displacement x is x times the sum of a square term, centred at x = −3b/(4C), and the constant (A − 3b²/(16C))/2. -/
theorem energy_eq_x_mul_completed_square (C x A b : ℝ) (hC : 0 < C) (hx : 0 < x) :
    A * x / 2 + b * x ^ 2 / 4 + C * x ^ 3 / 6 = x * (C * (x + 3 * b / (4 * C)) ^ 2 / 6 + (A - 3 * b ^ 2 / (16 * C)) / 2) := by
  field_simp
  ring

/-- For the quartic coefficient −q and A = 3q²/(16C), the energy per unit volume at the squared displacement q/(4C) is (2C/3)(q/(4C))³. -/
theorem barrier_energy_at_equal_phase_energies (C q : ℝ) (hC : 0 < C) (hq : 0 < q) :
    3 * q ^ 2 / (16 * C) * (q / (4 * C)) / 2 - q * (q / (4 * C)) ^ 2 / 4 + C * (q / (4 * C)) ^ 3 / 6 = 2 * C / 3 * (q / (4 * C)) ^ 3 := by
  field_simp
  ring

end StrainCouplingAndTheOrderOf
